import Mathlib

/-!
# Repeating carbon cycle on an etched oxide or nitride column

A column of SiO₂ or Si₃N₄ is etched in a fluorocarbon plasma. Carbon sticks to it at the constant flux Js (atoms per area and time) on the footprint As, and film carbon is lost at the rate ks times the carbon content. The solid leaves cell by cell, one cell after each interval taus, and the O or N atoms of each departing cell take qs carbon atoms away. Contents are numbers of carbon atoms on the column, averaged over many identical columns.

Ss = Js·As/ks is the content at which supply and film loss balance. The content just after a departure is cps = Ss − qs/(1 − exp(−ks·taus)), and at the time ts after it, before the next departure, the content is cts = Ss + (cps − Ss)·exp(−ks·ts).
-/

open Real

namespace RepeatingCarbonCycleOnAnEtched

/-- The time derivative of the carbon content at the time ts after a departure equals the supply Js·As minus the film loss ks·cts. -/
theorem carbon_content_obeys_balance_between_departures (Js As ks qs taus ts Ss cps cts : ℝ) (hJs : 0 < Js) (hAs : 0 < As) (hks : 0 < ks)
    (hqs : 0 < qs) (htaus : 0 < taus) (hts : 0 < ts) (hne : 1 - exp ((-ks) * taus) ≠ 0)
    (eSs : Ss = Js * As / ks) (ecps : cps = Ss - qs / (1 - exp ((-ks) * taus)))
    (ects : cts = Ss + (cps - Ss) * exp ((-ks) * ts)) :
    deriv (fun ts ↦ Js * As / ks + (Js * As / ks - qs / (1 - exp ((-ks) * taus)) - Js * As / ks) * exp ((-ks) * ts)) ts = Js * As - ks * cts := by
  subst ects ecps eSs
  have hder : HasDerivAt (fun ts ↦ Js * As / ks + (Js * As / ks - qs / (1 - exp ((-ks) * taus)) - Js * As / ks) * exp ((-ks) * ts)) _ ts :=
    (((hasDerivAt_id' _).const_mul (-ks)).exp.const_mul (Js * As / ks - qs / (1 - exp ((-ks) * taus)) - Js * As / ks)).const_add (Js * As / ks)
  rw [hder.deriv]
  field_simp
  ring

/-- The carbon content reached after the interval taus, less the qs atoms taken away by the departing cell, equals the content cps at the start of the interval. -/
theorem carbon_content_returns_after_each_departure (Js As ks qs taus Ss cps : ℝ) (hJs : 0 < Js) (hAs : 0 < As) (hks : 0 < ks) (hqs : 0 < qs)
    (htaus : 0 < taus) (hne : 1 - exp ((-ks) * taus) ≠ 0) (eSs : Ss = Js * As / ks)
    (ecps : cps = Ss - qs / (1 - exp ((-ks) * taus))) :
    Js * As / ks + (Js * As / ks - qs / (1 - exp ((-ks) * taus)) - Js * As / ks) * exp ((-ks) * taus) - qs = cps := by
  subst ecps eSs
  grind

end RepeatingCarbonCycleOnAnEtched
